import Mathlib

/-!
# Breit–Rabi stretched levels and the EPR doublet of a spin-1/2 nucleus

An electron spin 1/2 couples to a nuclear spin I in a field B along z: H = gμ_B·B·S_z − g_Nμ_N·B·I_z + a(S·I). Here k = I+1/2, W = ak is the zero-field splitting, x = (gμ_B+g_Nμ_N)B/W, and eta = g_Nμ_N/(gμ_B+g_Nμ_N). Etop and Ebot are the energies, divided by W, of the stretched states with total spin projection m = +k and −k. Their expressions, diagonal elements of H/W, are premises.

For I = 1/2, eta = 0 and fixed frequency ν with y = hν/a > 1, the two electron paramagnetic resonance (EPR) lines are taken to lie at x = (c²−1)/(2c), where c = 2y−1 (low field) or 2y+1 (high field). bcz is their mean field and dbz their field separation, both divided by B₀ = hν/(gμ_B), with B/B₀ = x/y.
-/

open Real

namespace BreitRabiStretchedLevelsAndThe

/-- For positive x, eta and k, the energy of the stretched state m = +k, in units of W, can be written as −1/(4k) − eta·x·k + (1 + x)/2. -/
theorem stretched_level_plus_k_in_breit_rabi_form (x eta k Etop : ℝ) (hx : 0 < x) (heta : 0 < eta) (hk : 0 < k)
    (eEtop : Etop = (k - 1 / 2) / (2 * k) + ((1 - eta) / 2 - (k - 1 / 2) * eta) * x) :
    Etop = (-1) / (4 * k) - eta * x * k + (1 + x) / 2 := by
  subst eEtop
  field_simp
  ring

/-- For positive x, eta and k, the energy of the stretched state m = −k, in units of W, can be written as −1/(4k) + eta·x·k + (1 − x)/2. -/
theorem stretched_level_minus_k_in_breit_rabi_form (x eta k Ebot : ℝ) (hx : 0 < x) (heta : 0 < eta) (hk : 0 < k)
    (eEbot : Ebot = (k - 1 / 2) / (2 * k) - ((1 - eta) / 2 - (k - 1 / 2) * eta) * x) :
    Ebot = (-1) / (4 * k) + eta * x * k + (1 - x) / 2 := by
  subst eEbot
  field_simp
  ring

/-- For I = 1/2 without the nuclear Zeeman term, B₀ minus the mean of the two given EPR line positions equals B₀/(4y² − 1). -/
theorem doublet_centre_shift_without_nuclear_zeeman (y bcz : ℝ) (hy : 0 < y) (hne : 2 * (2 * y - 1) ≠ 0) (hne1 : 4 * y ^ 2 - 1 ≠ 0)
    (ebcz : bcz = (((2 * y - 1) ^ 2 - 1) / (2 * (2 * y - 1)) + ((2 * y + 1) ^ 2 - 1) / (2 * (2 * y + 1))) / (2 * y)) :
    1 - bcz = 1 / (4 * y ^ 2 - 1) := by
  subst ebcz
  grind

/-- For I = 1/2 without the nuclear Zeeman term, the two given EPR line positions are separated in field by 4y·B₀/(4y² − 1). -/
theorem doublet_splitting_without_nuclear_zeeman (y dbz : ℝ) (hy : 0 < y) (hne : 2 * (2 * y - 1) ≠ 0) (hne1 : 4 * y ^ 2 - 1 ≠ 0)
    (edbz : dbz = (((2 * y + 1) ^ 2 - 1) / (2 * (2 * y + 1)) - ((2 * y - 1) ^ 2 - 1) / (2 * (2 * y - 1))) / y) :
    dbz = 4 * y / (4 * y ^ 2 - 1) := by
  subst edbz
  grind

end BreitRabiStretchedLevelsAndThe
